import Mathlib

/-!
# Image charge at a silicon–oxide interface: the boundary conditions

Silicon, treated as a dielectric without mobile charge, fills x < 0 and has relative permittivity sx. An oxide of relative permittivity sw fills x > 0. A point charge q lies in the oxide at distance d from the interface, and r is the distance from the axis through the charge normal to the interface. The numbers d, r, sx and sw are positive.

The distances from the charge and from its mirror point are r₁ = √((x − d)² + r²) and r₂ = √((x + d)² + r²). With k = (sx − sw)/(sx + sw), the trial potentials, in units of q/(4πε₀), are (1/r₁ − k/r₂)/sw in the oxide and (1 + k)/(sx·r₁) in silicon. The first contains an image charge −kq at the mirror point. The hypotheses hne, hne1 and hne2 say that denominators are nonzero at x = 0.
-/

open Real

namespace ImageChargeAtASiliconOxide

/-- With k = (sx − sw)/(sx + sw), the trial potentials in the oxide and in silicon are equal on the interface x = 0, at every distance r > 0 from the axis. -/
theorem image_potential_continuous_at_interface (d r sx sw : ℝ) (hd : 0 < d) (hr : 0 < r) (hsx : 0 < sx) (hsw : 0 < sw)
    (hne : √((0 - d) ^ 2 + r ^ 2) ≠ 0) (hne1 : √((0 + d) ^ 2 + r ^ 2) ≠ 0)
    (hne2 : sx * √((0 - d) ^ 2 + r ^ 2) ≠ 0) :
    (1 / √((0 - d) ^ 2 + r ^ 2) - (sx - sw) / (sx + sw) / √((0 + d) ^ 2 + r ^ 2)) / sw = (1 + (sx - sw) / (sx + sw)) / (sx * √((0 - d) ^ 2 + r ^ 2)) := by
  field_simp
  ring

/-- At x = 0 and any r > 0, sw times the x-derivative of the oxide potential equals sx times the x-derivative of the silicon potential. That is, the two trial potentials give the same normal electric displacement at the interface. -/
theorem normal_displacement_continuous_at_interface (d r sx sw : ℝ) (hd : 0 < d) (hr : 0 < r) (hsx : 0 < sx) (hsw : 0 < sw)
    (hne : √((0 - d) ^ 2 + r ^ 2) ≠ 0) (hne1 : √((0 + d) ^ 2 + r ^ 2) ≠ 0)
    (hne2 : sx * √((0 - d) ^ 2 + r ^ 2) ≠ 0) :
    sw * deriv (fun x ↦ (1 / √((x - d) ^ 2 + r ^ 2) - (sx - sw) / (sx + sw) / √((x + d) ^ 2 + r ^ 2)) / sw) 0 = sx * deriv (fun x ↦ (1 + (sx - sw) / (sx + sw)) / (sx * √((x - d) ^ 2 + r ^ 2))) 0 := by
  have hder1 : HasDerivAt (fun x ↦ (1 / √((x - d) ^ 2 + r ^ 2) - (sx - sw) / (sx + sw) / √((x + d) ^ 2 + r ^ 2)) / sw) _ 0 :=
    (((hasDerivAt_const _ 1).fun_div (((((hasDerivAt_id' _).sub_const d).fun_pow 2).add_const (r ^ 2)).sqrt (by positivity)) (by positivity)).fun_sub ((hasDerivAt_const _ ((sx - sw) / (sx + sw))).fun_div (((((hasDerivAt_id' _).add_const d).fun_pow 2).add_const (r ^ 2)).sqrt (by positivity)) (by positivity))).div_const sw
  have hder2 : HasDerivAt (fun x ↦ (1 + (sx - sw) / (sx + sw)) / (sx * √((x - d) ^ 2 + r ^ 2))) _ 0 :=
    (hasDerivAt_const _ (1 + (sx - sw) / (sx + sw))).fun_div ((((((hasDerivAt_id' _).sub_const d).fun_pow 2).add_const (r ^ 2)).sqrt (by positivity)).const_mul sx) (by positivity)
  rw [hder1.deriv, hder2.deriv]
  field_simp
  ring

end ImageChargeAtASiliconOxide
